import Mathlib

/-!
# Gaussian exponents in double die-to-die comparison

In the inspection of a memory chip, a test die is compared with two neighbouring dies. At a defect-free pixel the three dies carry the same pattern signal and independent Gaussian noises of mean 0 and equal standard deviation σ. The differences, test die minus each neighbour, divided by their standard deviation √2 σ, are u and v. Their joint density is proportional to exp[−(2/3)(u² − uv + v²)]. The alarm threshold t is counted in units of √2 σ. The symbols a and b are the amounts by which the magnitudes of u and v, respectively, exceed t.
-/

open Real

namespace GaussianExponentsInDoubleDieTo

/-- For two positive excursions, u = t + a and v = t + b, the quadratic form u² − uv + v² equals t² + t(a + b) + a² − ab + b². -/
theorem quadratic_form_for_two_positive_excursions (a b t : ℝ) (ha : 0 < a) (hb : 0 < b) (ht : 0 < t) :
    (t + a) ^ 2 - (t + a) * (t + b) + (t + b) ^ 2 = t ^ 2 + t * (a + b) + a ^ 2 - a * b + b ^ 2 := by
  ring

/-- For a noise of 2√2 t/3 in the test die and −√2 t/3 in each neighbour, in units of σ, half the sum of the three squared noises is 2t²/3. -/
theorem half_sum_of_squared_noises_at_double_alarm_point (t : ℝ) (ht : 0 < t) :
    ((2 * √2 * t / 3) ^ 2 + 2 * (√2 * t / 3) ^ 2) / 2 = 2 * t ^ 2 / 3 := by
  field_simp
  rw [Real.sq_sqrt (by positivity)]
  ring

/-- For excursions of opposite sign, u = t + a and v = −(t + b), the quadratic form u² − uv + v² equals 3t² + 3t(a + b) + a² + ab + b². -/
theorem quadratic_form_for_opposite_excursions (a b t : ℝ) (ha : 0 < a) (hb : 0 < b) (ht : 0 < t) :
    (t + a) ^ 2 + (t + a) * (t + b) + (t + b) ^ 2 = 3 * t ^ 2 + 3 * t * (a + b) + a ^ 2 + a * b + b ^ 2 := by
  ring

end GaussianExponentsInDoubleDieTo
